import Mathlib

/-!
# Thermal oxidation of silicon in steam: growth rate and residuals

A flat oxide layer grows on silicon in steam at constant temperature and pressure. Water enters the oxide, diffuses through it and reacts at the silicon (first order, irreversible), with the same flux in all three steps. xi is the oxide thickness at time zero, x the measured thickness after the time t, and xt the thickness at t calculated from the growth law. The constants are A = 2D(1/h + 1/k) and B = 2D·C*/N1, with diffusivity D, gas-transfer coefficient h, reaction rate constant k, oxidant concentration C* in the oxide at equilibrium with the gas, and N1 water molecules taken up per volume of oxide formed. The residual x + xi − B·t/(x − xi) + A is zero for data that obey the growth law.
-/

open Real

namespace ThermalOxidationOfSiliconInSteam

/-- The oxide thickness −A/2 + √((xi + A/2)² + B·t) grows at the rate B/(A + 2·xt), where xt is its value at the time t. -/
theorem growth_rate_of_calculated_thickness (xi A B t xt : ℝ) (hxi : 0 < xi) (hA : 0 < A) (hB : 0 < B) (ht : 0 < t)
    (hne : A + 2 * xt ≠ 0) (ext : xt = (-A) / 2 + √((xi + A / 2) ^ 2 + B * t)) :
    deriv (fun t ↦ (-A) / 2 + √((xi + A / 2) ^ 2 + B * t)) t = B / (A + 2 * xt) := by
  subst ext
  have hder : HasDerivAt (fun t ↦ (-A) / 2 + √((xi + A / 2) ^ 2 + B * t)) _ t :=
    ((((hasDerivAt_id' _).const_mul B).const_add ((xi + A / 2) ^ 2)).sqrt (by positivity)).const_add ((-A) / 2)
  rw [hder.deriv]
  ring

/-- The factor (2x + A)/(x − xi), by which a small error in the thickness reading x enters the residual, equals 2 + (A + 2·xi)/(x − xi). -/
theorem thickness_error_factor_eq_two_add (x xi A : ℝ) (hx : 0 < x) (hxi : 0 < xi) (hA : 0 < A) (hne : x - xi ≠ 0) :
    (2 * x + A) / (x - xi) = 2 + (A + 2 * xi) / (x - xi) := by
  field_simp
  ring

/-- With the measured thickness x and the starting thickness xi held fixed, the derivative of the residual with respect to the time t is −B/(x − xi). -/
theorem deriv_residual_wrt_time (x xi A B t : ℝ) (hx : 0 < x) (hxi : 0 < xi) (hA : 0 < A) (hB : 0 < B) (ht : 0 < t)
    (hne : x - xi ≠ 0) :
    deriv (fun t ↦ x + xi - B * t / (x - xi) + A) t = (-B) / (x - xi) := by
  have hder : HasDerivAt (fun t ↦ x + xi - B * t / (x - xi) + A) _ t :=
    ((((hasDerivAt_id' _).const_mul B).div_const (x - xi)).const_sub (x + xi)).add_const A
  rw [hder.deriv]
  ring

end ThermalOxidationOfSiliconInSteam
